import Mathlib

/-!
# Energy response of a Tonks gas on a ring to scattering length and transverse confinement

Identical bosons of mass m and line density nn occupy the lowest transverse mode of a ring-shaped tube at zero temperature. At the reference trap angular frequency ω⊥, the transverse length is ap = √(2ħ/(mω⊥)). Olshanii's formula is assumed for the one-dimensional scattering length, a₁ = (ap/2)(Cc − ap/aa), where aa is the three-dimensional scattering length and Cc = −ζ(1/2) ≈ 1.4604. At the confinement-induced resonance aa = ap/Cc, a₁ vanishes and the atoms form an impenetrable Tonks gas with ground-state energy E₀. The state continuing this ground state off resonance has E/E₀ = 1/(1 − nn·a₁)², up to terms of third order in nn·a₁; this expression is taken as given. Multiplying the trap frequency by w, with aa fixed at ap/Cc, gives a₁ = Cc·ap·(1 − 1/√w)/(2√w). The theorems treat ap, Cc and nn as arbitrary positive numbers.
-/

open Real

namespace EnergyResponseOfATonksGas

/-- At the resonance aa = ap/Cc, the scattering length aa times the derivative of the energy ratio 1/(1 − nn·a₁)² with respect to aa equals Cc·nn·ap. -/
theorem energy_sensitivity_to_scattering_length_at_resonance (ap Cc nn : ℝ) (hap : 0 < ap) (hCc : 0 < Cc) (hnn : 0 < nn)
    (hne : (1 - nn * (ap / 2) * (Cc - ap / (ap / Cc))) ^ 2 ≠ 0) :
    ap / Cc * deriv (fun aa ↦ 1 / (1 - nn * (ap / 2) * (Cc - ap / aa)) ^ 2) (ap / Cc) = Cc * nn * ap := by
  have hder : HasDerivAt (fun aa ↦ 1 / (1 - nn * (ap / 2) * (Cc - ap / aa)) ^ 2) _ (ap / Cc) :=
    (hasDerivAt_const _ 1).fun_div ((((((hasDerivAt_const _ ap).fun_div (hasDerivAt_id' _) (by positivity)).const_sub Cc).const_mul (nn * (ap / 2))).const_sub 1).fun_pow 2) (by positivity)
  rw [hder.deriv]
  field_simp
  ring

/-- With the three-dimensional scattering length fixed at ap/Cc, the derivative of the energy ratio 1/(1 − nn·a₁)² with respect to the relative trap frequency w equals Cc·nn·ap/2 at the resonance w = 1. -/
theorem energy_sensitivity_to_transverse_frequency_at_resonance (ap Cc nn : ℝ) (hap : 0 < ap) (hCc : 0 < Cc) (hnn : 0 < nn)
    (hne : (1 - nn * Cc * ap * (1 - 1 / √1) / (2 * √1)) ^ 2 ≠ 0) :
    deriv (fun w ↦ 1 / (1 - nn * Cc * ap * (1 - 1 / √w) / (2 * √w)) ^ 2) 1 = Cc * nn * ap / 2 := by
  have hder : HasDerivAt (fun w ↦ 1 / (1 - nn * Cc * ap * (1 - 1 / √w) / (2 * √w)) ^ 2) _ 1 :=
    (hasDerivAt_const _ 1).fun_div (((((((hasDerivAt_const _ 1).fun_div ((hasDerivAt_id' _).sqrt (by positivity)) (by positivity)).const_sub 1).const_mul (nn * Cc * ap)).fun_div (((hasDerivAt_id' _).sqrt (by positivity)).const_mul 2) (by positivity)).const_sub 1).fun_pow 2) (by positivity)
  rw [hder.deriv]
  ring

end EnergyResponseOfATonksGas
